import Mathlib

/-!
# Dielectric-loss force noise of a piezoelectric transducer: resonance factor and curvature of a held cantilever

A linear piezoelectric transducer with short-circuit stiffness k and mass m has the dynamic stiffness k(1 − ys² + i·et). Here ys = ω/√(k/m) is the angular frequency divided by that of the short-circuit resonance, and et is the mechanical loss factor. Referred to the input force, the spectral density of the dielectric noise carries the factor (1 − ys²)² + et².

The transducer is then modelled as a static Euler–Bernoulli cantilever of length Ls with two piezoelectric films at voltage Vs. Bs is its short-circuit bending stiffness, and ths is its coupling coefficient, defined by: bending moment = Bs·curvature − ths·Vs. Under a tip force F, the curvature at distance xi from the clamp is (F·(Ls − xi) + ths·Vs)/Bs. The short-circuit charge per tip displacement is taken as Gbs = 3·ths/(2·Ls). Holding the tip at zero deflection requires F = −Gbs·Vs.
-/

open Real

namespace DielectricLossForceNoiseOfA

/-- The factor (1 − ys²)² + et² in the spectral density of the dielectric force noise expands to 1 − 2·ys² + ys⁴ + et². -/
theorem dielectric_noise_resonance_factor_expansion (et ys : ℝ) (het : 0 < et) (hys : 0 < ys) :
    (1 - ys ^ 2) ^ 2 + et ^ 2 = 1 - 2 * ys ^ 2 + ys ^ 4 + et ^ 2 := by
  ring

/-- With the holding force −Gbs·Vs at the tip and Gbs = 3·ths/(2·Ls), the expression for the curvature at distance xi from the clamp equals ths·Vs·(3·xi/Ls − 1)/(2·Bs). -/
theorem cantilever_curvature_with_tip_held (Vs Ls Bs ths xi Gbs : ℝ) (hVs : 0 < Vs) (hLs : 0 < Ls) (hBs : 0 < Bs) (hths : 0 < ths)
    (hxi : 0 < xi) (eGbs : Gbs = 3 * ths / (2 * Ls)) :
    ((-Gbs) * Vs * (Ls - xi) + ths * Vs) / Bs = ths * Vs * (3 * xi / Ls - 1) / (2 * Bs) := by
  subst eGbs
  field_simp
  ring

end DielectricLossForceNoiseOfA
